import Mathlib

/-!
# Capacitive coupling and random carrier sharing between pixels

Two ways in which neighbouring pixels of a photodiode array can share signal are considered. In capacitive coupling, five pixels form a periodic cell in which each pixel has the four others as nearest neighbours. Each collecting node has the capacitance Cg to fixed potentials and Cc to each neighbour, both independent of voltage. A charge collected on one node then contributes the fraction aC = Cc / (Cg + 5 Cc) of its signal to each of the four other pixels. In random sharing, each carrier generated in a pixel is collected at a given displacement with probability p, independently of the others. The number of carriers generated in that pixel is Poisson distributed with mean and variance m.
-/

open Real

namespace CapacitiveCouplingAndRandomCarrierSharing

/-- The ratio of the coupling capacitance to the capacitance to fixed potentials, Cc / Cg, equals aC / (1 − 5 aC). -/
theorem capacitance_ratio_from_coupling_fraction (Cg Cc aC : ℝ) (hCg : 0 < Cg) (hCc : 0 < Cc) (hne : 1 - 5 * aC ≠ 0)
    (eaC : aC = Cc / (Cg + 5 * Cc)) :
    Cc / Cg = aC / (1 - 5 * aC) := by
  subst eaC
  grind

/-- The variance p(1 − p)m from the random choice of each carrier and the variance p²m from the fluctuation of the carrier number add up to pm, the mean number of carriers collected at the given displacement. -/
theorem choice_and_number_variances_sum_to_mean_count (p m : ℝ) (hp : 0 < p) (hm : 0 < m) :
    p * (1 - p) * m + p ^ 2 * m = p * m := by
  ring

end CapacitiveCouplingAndRandomCarrierSharing
